import Mathlib

/-!
# Proton backscattering from a thick target with constant stopping power

Protons of energy e0 enter a flat, homogeneous thick target, make one elastic large-angle collision and leave towards a detector. Their paths are straight, the stopping power is constant along each path, and the cross section varies as the inverse square of the energy. Along the normal, x is the depth of the collision and t the thickness of a surface layer. c1 and c2 are the cosines of the angles between the normal and the incoming and outgoing paths. k is the proton energy just after the collision divided by xe, the energy just before it. s is the energy lost per unit path length; where stopping differs on the way out, so replaces it there. The detected energy is e1, xd (equal stopping) or xo (unequal stopping). b and bb are c1/c2, and bo is so·c1/(s·c2).
-/

open Real

namespace ProtonBackscatteringFromAThickTarget

/-- With equal stopping power on both paths, the proton energy just before the collision is (xd + bb·e0)/(k + bb), where xd is the detected energy. -/
theorem collision_energy_from_detected_energy (x k e0 s c1 c2 bb xe xd : ℝ) (hx : 0 < x) (hk : 0 < k) (he0 : 0 < e0) (hs : 0 < s)
    (hc1 : 0 < c1) (hc2 : 0 < c2) (ebb : bb = c1 / c2) (exe : xe = e0 - s * x / c1)
    (exd : xd = k * xe - s * x / c2) :
    (xd + bb * e0) / (k + bb) = xe := by
  subst exd exe ebb
  field_simp
  ring

/-- The outgoing proton energy plus bb times the beam energy has the same value at the lower boundary of a surface layer of thickness t as outside the target. -/
theorem energy_combination_unchanged_by_layer_removal (e0 e1 s c1 c2 t bb : ℝ) (he0 : 0 < e0) (he1 : 0 < e1) (hs : 0 < s) (hc1 : 0 < c1)
    (hc2 : 0 < c2) (ht : 0 < t) (ebb : bb = c1 / c2) :
    e1 + s * t / c2 + bb * (e0 - s * t / c1) = e1 + bb * e0 := by
  subst ebb
  field_simp
  ring

/-- With different constant stopping powers on the way in and on the way out, the proton energy just before the collision is (xo + bo·e0)/(k + bo), where xo is the detected energy. -/
theorem collision_energy_with_unequal_stopping (x k e0 s so c1 c2 bo xe xo : ℝ) (hx : 0 < x) (hk : 0 < k) (he0 : 0 < e0) (hs : 0 < s)
    (hso : 0 < so) (hc1 : 0 < c1) (hc2 : 0 < c2) (ebo : bo = so * c1 / (s * c2))
    (exe : xe = e0 - s * x / c1) (exo : xo = k * xe - so * x / c2) :
    (xo + bo * e0) / (k + bo) = xe := by
  subst exo exe ebo
  field_simp
  ring

/-- At fixed detected energy, beam energy and k, the derivative of the ratio of collision energy to beam energy with respect to b is (k − e1/e0)/(k + b)². -/
theorem deriv_relative_collision_energy_wrt_cosine_ratio (k b e0 e1 : ℝ) (hk : 0 < k) (hb : 0 < b) (he0 : 0 < e0) (he1 : 0 < e1) :
    deriv (fun b ↦ (e1 / e0 + b) / (k + b)) b = (k - e1 / e0) / (k + b) ^ 2 := by
  have hder : HasDerivAt (fun b ↦ (e1 / e0 + b) / (k + b)) _ b :=
    ((hasDerivAt_id' _).const_add (e1 / e0)).fun_div ((hasDerivAt_id' _).const_add k) (by positivity)
  rw [hder.deriv]
  ring

/-- At the surface edge e1 = k·e0, the derivative of the logarithm of the relative spectrum height with respect to the detected energy is −2/((k + b)·e0). -/
theorem log_slope_of_spectrum_at_surface_edge (k b e0 : ℝ) (hk : 0 < k) (hb : 0 < b) (he0 : 0 < e0) :
    deriv (fun e1 ↦ log (((k + b) * e0 / (e1 + b * e0)) ^ 2)) (k * e0) = (-2) / ((k + b) * e0) := by
  have hder : HasDerivAt (fun e1 ↦ log (((k + b) * e0 / (e1 + b * e0)) ^ 2)) _ (k * e0) :=
    (((hasDerivAt_const _ ((k + b) * e0)).fun_div ((hasDerivAt_id' _).add_const (b * e0)) (by positivity)).fun_pow 2).log (by positivity)
  rw [hder.deriv]
  field_simp
  ring

end ProtonBackscatteringFromAThickTarget
